import Mathlib

/-!
# Power sums of angular momentum projections and the norm of the rank-2 polarisation operator

A system has sharp angular momentum J, integer or half-integer, in units of ħ, with projections M = −J, …, J. Its polarisation operators T₁₀ ∝ J_z and T₂₀ ∝ 3J_z² − J(J+1) are normalised so that their squares have trace 1. This needs the sums of M² and M⁴ over all projections, whose closed forms follow by induction in unit steps of J.

In the first four theorems, x is the angular momentum reached in such a step, from x − 1 to x. In the last, Jq is J, X is J(J+1), dim is the number of states 2J+1, and S2 and S4 are the sums of M² and M⁴, with their closed forms taken as hypotheses. The expression 9·S4 − 6·X·S2 + X²·dim is the trace of (3J_z² − X)². All variables are real numbers, with x and Jq positive.
-/

open Real

namespace PowerSumsOfAngularMomentumProjections

/-- The closed form J(J+1)(2J+1)/3 for the sum of M², evaluated at J = x − 1, equals (2x³ − 3x² + x)/3. -/
theorem square_sum_closed_form_at_lower_step (x : ℝ) (hx : 0 < x) :
    (x - 1) * (x - 1 + 1) * (2 * (x - 1) + 1) / 3 = (2 * x ^ 3 - 3 * x ^ 2 + x) / 3 := by
  ring

/-- The closed form J(J+1)(2J+1)/3 for the sum of M², evaluated at J = x, equals (2x³ + 3x² + x)/3. -/
theorem square_sum_closed_form_at_upper_step (x : ℝ) (hx : 0 < x) :
    x * (x + 1) * (2 * x + 1) / 3 = (2 * x ^ 3 + 3 * x ^ 2 + x) / 3 := by
  ring

/-- The closed form J(J+1)(2J+1)(3J(J+1) − 1)/15 for the sum of M⁴, evaluated at J = x − 1, equals (6x⁵ − 15x⁴ + 10x³ − x)/15. -/
theorem fourth_power_sum_closed_form_at_lower_step (x : ℝ) (hx : 0 < x) :
    (x - 1) * (x - 1 + 1) * (2 * (x - 1) + 1) * (3 * ((x - 1) * (x - 1 + 1)) - 1) / 15 = (6 * x ^ 5 - 15 * x ^ 4 + 10 * x ^ 3 - x) / 15 := by
  ring

/-- The closed form J(J+1)(2J+1)(3J(J+1) − 1)/15 for the sum of M⁴, evaluated at J = x, equals (6x⁵ + 15x⁴ + 10x³ − x)/15. -/
theorem fourth_power_sum_closed_form_at_upper_step (x : ℝ) (hx : 0 < x) :
    x * (x + 1) * (2 * x + 1) * (3 * (x * (x + 1)) - 1) / 15 = (6 * x ^ 5 + 15 * x ^ 4 + 10 * x ^ 3 - x) / 15 := by
  ring

/-- Given the closed forms of S2 and S4, the expression 9·S4 − 6·X·S2 + X²·dim for the trace of (3J_z² − X)² equals X·dim·(2Jq − 1)(2Jq + 3)/5. -/
theorem rank_two_trace_expression_factorises (Jq X dim S2 S4 : ℝ) (hJq : 0 < Jq) (eX : X = Jq * (Jq + 1)) (edim : dim = 2 * Jq + 1)
    (eS2 : S2 = X * dim / 3) (eS4 : S4 = X * dim * (3 * X - 1) / 15) :
    9 * S4 - 6 * X * S2 + X ^ 2 * dim = X * dim * (2 * Jq - 1) * (2 * Jq + 3) / 5 := by
  subst eS4 eS2 edim eX
  ring

end PowerSumsOfAngularMomentumProjections
